import Mathlib

/-!
# Self-energies and moments of a random binary alloy in the CPA and ATA

In a random binary alloy with one orbital per site, each site is independently A with probability x or B with probability 1 − x. Energies are measured from the mean level.

In the first two theorems, d is the level separation A minus B, ea and eb are the levels of A and B, wv is the level variance and kap = ea + eb. An atom of level e in a medium with self-energy S and local Green function g has the t-matrix (e − S)/(1 − (e − S)g). The coherent potential approximation (CPA) sets its average to zero. The average t-matrix approximation (ATA) uses the average tav at S = 0 and the self-energy tav/(1 + tav·g).

In the last two theorems, two sites are joined by the hopping b, with x = 1/2 and levels d and −d. Moments are those of the averaged local density of states.
-/

open Real

namespace SelfEnergiesAndMomentsOfA

/-- The average t-matrix, multiplied by the t-matrix denominators of both atoms, equals g(wv + kap·S − S²) − S. -/
theorem average_t_matrix_numerator_eq_cpa_form (x d g S ea eb kap wv : ℝ) (hx : 0 < x) (hd : 0 < d) (hg : 0 < g) (hS : 0 < S)
    (eea : ea = (1 - x) * d) (eeb : eb = (-x) * d) (ekap : kap = (1 - 2 * x) * d)
    (ewv : wv = x * (1 - x) * d ^ 2) :
    x * (ea - S) * (1 - (eb - S) * g) + (1 - x) * (eb - S) * (1 - (ea - S) * g) = g * (wv + kap * S - S ^ 2) - S := by
  subst ewv ekap eeb eea
  ring

/-- The ATA self-energy tav/(1 + tav·g) equals wv·g/(1 − kap·g), provided that none of the denominators vanishes. -/
theorem ata_self_energy_eq (x d g kap ea eb tav wv : ℝ) (hx : 0 < x) (hd : 0 < d) (hg : 0 < g)
    (hne : 1 - ea * g ≠ 0) (hne1 : 1 - eb * g ≠ 0) (hne2 : 1 + tav * g ≠ 0)
    (hne3 : 1 - kap * g ≠ 0) (ekap : kap = (1 - 2 * x) * d) (eea : ea = (1 - x) * d)
    (eeb : eb = (-x) * d) (etav : tav = x * ea / (1 - ea * g) + (1 - x) * eb / (1 - eb * g))
    (ewv : wv = x * (1 - x) * d ^ 2) :
    tav / (1 + tav * g) = wv * g / (1 - kap * g) := by
  subst ewv etav eeb eea ekap
  grind

/-- For the two-site alloy, the exact sixth moment, averaged over the occupations of the sites, equals the polynomial in d and b that the CPA gives. -/
theorem two_site_sixth_moment_eq_cpa_moment (d b : ℝ) (hd : 0 < d) (hb : 0 < b) :
    ((d + b) ^ 6 + (d - b) ^ 6) / 4 + (d ^ 2 + b ^ 2) ^ 3 / 2 = b ^ 6 + d ^ 2 * (6 * b ^ 4 + 3 * b ^ 4) + 9 * d ^ 4 * b ^ 2 + d ^ 6 := by
  ring

/-- For the two-site alloy, the exact eighth moment, averaged over the occupations of the sites, equals the polynomial that the CPA gives plus 2d⁴b⁴. -/
theorem two_site_eighth_moment_eq_cpa_moment_add_error (d b : ℝ) (hd : 0 < d) (hb : 0 < b) :
    ((d + b) ^ 8 + (d - b) ^ 8) / 4 + (d ^ 2 + b ^ 2) ^ 4 / 2 = b ^ 8 + 8 * d ^ 2 * (b ^ 6 + b ^ 6) + d ^ 4 * (20 * b ^ 4 + 16 * b ^ 4) + 16 * d ^ 6 * b ^ 2 + d ^ 8 + 2 * d ^ 4 * b ^ 4 := by
  ring

end SelfEnergiesAndMomentsOfA
